# Binomial excitation and two-spin interference of Dicke states under identical unitaries

Let two two-level systems share one excitation in the state $(|01\rangle+|10\rangle)/\sqrt2$, and let each evolve with the same unitary $U$. Both can stay as they are or both can flip, and these two paths interfere, so that the state survives with probability $(1-2p)^2$, where $p=|U_{10}|^2$ is the flip probability of one system.

```lean
import Mathlib

open Matrix
open Finset (univ)

namespace CollectiveTwoLevel

noncomputable section

/-- The collective evolution of `N` two-level systems, each evolving with the same matrix `U`. -/
def tensorPow (N : ℕ) (U : Matrix (Fin 2) (Fin 2) ℂ) :
    Matrix (Fin N → Fin 2) (Fin N → Fin 2) ℂ :=
  fun s t => ∏ i, U (s i) (t i)

/-- A state of `N` two-level systems is symmetric if permuting the systems leaves it unchanged. -/
def IsSymmetric {N : ℕ} (ψ : (Fin N → Fin 2) → ℂ) : Prop :=
  ∀ (σ : Equiv.Perm (Fin N)) (s : Fin N → Fin 2), ψ (s ∘ σ) = ψ s

/-- The number of systems in level 1. -/
def excitations {N : ℕ} (s : Fin N → Fin 2) : ℕ :=
  (univ.filter fun i => s i = 1).card

/-- The Dicke state with `k` excitations among `N` systems, for `k ≤ N`. -/
def dicke (N k : ℕ) : (Fin N → Fin 2) → ℂ :=
  fun s => if excitations s = k then (((√(N.choose k : ℝ))⁻¹ : ℝ) : ℂ) else 0

/-- The amplitude for the collective evolution to take the Dicke state `l` to the Dicke state `k`. -/
def dickeAmplitude (N : ℕ) (U : Matrix (Fin 2) (Fin 2) ℂ) (k l : ℕ) : ℂ :=
  star (dicke N k) ⬝ᵥ (tensorPow N U *ᵥ dicke N l)

/-- The squared modulus `p` of the one-system amplitude from level 0 to level 1. -/
def flipProb (U : Matrix (Fin 2) (Fin 2) ℂ) : ℝ := ‖U 1 0‖ ^ 2

/-- Collective evolution takes symmetric states to symmetric states. -/
theorem tensorPow_preserves_symmetric {N : ℕ} (U : Matrix (Fin 2) (Fin 2) ℂ)
    {ψ : (Fin N → Fin 2) → ℂ} (hψ : IsSymmetric ψ) :
    IsSymmetric (tensorPow N U *ᵥ ψ) := by
  intro σ s
  have h : ∀ t : Fin N → Fin 2, tensorPow N U (s ∘ σ) (t ∘ σ) = tensorPow N U s t :=
    fun t => Equiv.prod_comp σ (fun i => U (s i) (t i))
  change ∑ t, tensorPow N U (s ∘ σ) t * ψ t = ∑ t, tensorPow N U s t * ψ t
  -- permute the summed configuration along with the free one
  rw [← Equiv.sum_comp (Equiv.arrowCongr σ.symm (Equiv.refl (Fin 2)))
    (fun t => tensorPow N U (s ∘ σ) t * ψ t)]
  refine Finset.sum_congr rfl fun t _ => ?_
  change tensorPow N U (s ∘ σ) (t ∘ σ) * ψ (t ∘ σ) = _
  rw [h, hψ]

/-- Dicke states are symmetric. -/
theorem dicke_symmetric (N k : ℕ) : IsSymmetric (dicke N k) := by
  intro σ s
  have h : excitations (s ∘ σ) = excitations s := by
    simp only [excitations, Finset.card_filter]
    exact Equiv.sum_comp σ (fun i => if s i = 1 then 1 else 0)
  simp only [dicke, h]

/-- The overlap of the Dicke state `k` with a state whose amplitudes depend only on the number of
excitations is the amplitude for `k` excitations times the square root of the number of
configurations with `k` excitations. -/
theorem dicke_overlap (N k : ℕ) (f : ℕ → ℂ) :
    star (dicke N k) ⬝ᵥ (fun s => f (excitations s)) =
      ((√(N.choose k : ℝ) : ℝ) : ℂ) * f k := by
  have two : ∀ x : Fin 2, x = 0 ∨ x = 1 := by decide
  -- configurations with k excitations correspond to k-element subsets
  have hcard : (univ.filter fun s : Fin N → Fin 2 => excitations s = k).card = N.choose k := by
    have hp := Finset.card_powersetCard k (univ : Finset (Fin N))
    rw [Finset.card_univ, Fintype.card_fin] at hp
    rw [← hp]
    refine Finset.card_bij' (fun s _ => univ.filter fun i => s i = 1)
      (fun S _ => fun i => if i ∈ S then 1 else 0) ?_ ?_ ?_ ?_
    · intro s hs
      exact Finset.mem_powersetCard.mpr ⟨Finset.subset_univ _, (Finset.mem_filter.mp hs).2⟩
    · intro S hS
      have hf : (univ.filter fun i => (if i ∈ S then (1 : Fin 2) else 0) = 1) = S := by
        ext i
        rw [Finset.mem_filter]
        simp
      refine Finset.mem_filter.mpr ⟨Finset.mem_univ _, ?_⟩
      exact (congrArg Finset.card hf).trans (Finset.mem_powersetCard.mp hS).2
    · intro s _
      funext i
      rcases two (s i) with h | h <;> simp [h]
    · intro S _
      ext i
      simp
  have hterm : ∀ s : Fin N → Fin 2, star (dicke N k s) * f (excitations s) =
      if excitations s = k then (((√(N.choose k : ℝ))⁻¹ : ℝ) : ℂ) * f k else 0 := by
    intro s
    unfold dicke
    split_ifs with h
    · rw [h]
      congr 1
      exact Complex.conj_ofReal _
    · simp
  change ∑ s, star (dicke N k s) * f (excitations s) = _
  rw [Finset.sum_congr rfl (fun s _ => hterm s), ← Finset.sum_filter, Finset.sum_const, hcard,
    nsmul_eq_mul, ← mul_assoc]
  congr 1
  have h : (N.choose k : ℝ) * (√(N.choose k : ℝ))⁻¹ = √(N.choose k : ℝ) := by
    rw [← div_eq_mul_inv, Real.div_sqrt]
  exact_mod_cast h

/-- The Dicke states with at most `N` excitations are normalized. -/
theorem dicke_normalized {N k : ℕ} (hk : k ≤ N) : star (dicke N k) ⬝ᵥ dicke N k = 1 := by
  refine (dicke_overlap N k
    (fun m => if m = k then (((√(N.choose k : ℝ))⁻¹ : ℝ) : ℂ) else 0)).trans ?_
  have h0 : √(N.choose k : ℝ) ≠ 0 :=
    (Real.sqrt_pos.mpr (by exact_mod_cast Nat.choose_pos hk)).ne'
  simp only [if_true]
  rw [← Complex.ofReal_mul, mul_inv_cancel₀ h0, Complex.ofReal_one]

/-- For a unitary evolution of one system, the probability to stay in level 0 is `1 - p`. -/
theorem stay_prob {U : Matrix (Fin 2) (Fin 2) ℂ} (hU : U ∈ Matrix.unitaryGroup (Fin 2) ℂ) :
    ‖U 0 0‖ ^ 2 = 1 - flipProb U := by
  have e : ∀ z : ℂ, star z * z = ((‖z‖ ^ 2 : ℝ) : ℂ) := fun z => by
    rw [Complex.ofReal_pow]
    exact Complex.conj_mul' z
  have h := congrFun (congrFun (Matrix.mem_unitaryGroup_iff'.mp hU) 0) 0
  simp only [Matrix.mul_apply, Fin.sum_univ_two, Matrix.star_apply, Matrix.one_apply_eq] at h
  rw [e, e] at h
  have h' : ‖U 0 0‖ ^ 2 + ‖U 1 0‖ ^ 2 = (1 : ℝ) := by exact_mod_cast h
  unfold flipProb
  linarith

/-- Under a unitary collective evolution, the Dicke state without excitations goes to the one
with `k` excitations with the binomial probability. -/
theorem dicke_binomial {U : Matrix (Fin 2) (Fin 2) ℂ}
    (hU : U ∈ Matrix.unitaryGroup (Fin 2) ℂ) (N k : ℕ) :
    ‖dickeAmplitude N U k 0‖ ^ 2 =
      N.choose k * flipProb U ^ k * (1 - flipProb U) ^ (N - k) := by
  have two : ∀ x : Fin 2, x = 0 ∨ x = 1 := by decide
  have h0 : dicke N 0 = Pi.single 0 1 := by
    funext t
    have ht : excitations t = 0 ↔ t = 0 := by
      unfold excitations
      rw [Finset.card_eq_zero, Finset.filter_eq_empty_iff]
      constructor
      · intro h
        funext i
        exact (two (t i)).resolve_right (h (Finset.mem_univ i))
      · rintro rfl
        simp
    simp [dicke, ht, Pi.single_apply]
  -- each excited system contributes U₁₀, each other one U₀₀
  have hT : tensorPow N U *ᵥ dicke N 0 =
      fun s => U 1 0 ^ excitations s * U 0 0 ^ (N - excitations s) := by
    funext s
    rw [h0, Matrix.mulVec_single_one]
    change ∏ i, U (s i) 0 = U 1 0 ^ (univ.filter fun i => s i = 1).card *
      U 0 0 ^ (N - (univ.filter fun i => s i = 1).card)
    have hf : ∀ i, U (s i) 0 = if s i = 1 then U 1 0 else U 0 0 := by
      intro i
      rcases two (s i) with h | h <;> simp [h]
    rw [Finset.prod_congr rfl (fun i _ => hf i), Finset.prod_ite, Finset.prod_const,
      Finset.prod_const, ← Finset.compl_filter, Finset.card_compl, Fintype.card_fin]
  have hA : dickeAmplitude N U k 0 =
      ((√(N.choose k : ℝ) : ℝ) : ℂ) * (U 1 0 ^ k * U 0 0 ^ (N - k)) := by
    rw [dickeAmplitude, hT]
    exact dicke_overlap N k (fun m => U 1 0 ^ m * U 0 0 ^ (N - m))
  have e1 : (‖U 1 0‖ ^ k) ^ 2 = (‖U 1 0‖ ^ 2) ^ k := by ring
  have e0 : (‖U 0 0‖ ^ (N - k)) ^ 2 = (‖U 0 0‖ ^ 2) ^ (N - k) := by ring
  rw [hA, norm_mul, norm_mul, norm_pow, norm_pow, Complex.norm_real, Real.norm_eq_abs,
    mul_pow, mul_pow, sq_abs, Real.sq_sqrt (Nat.cast_nonneg _), e1, e0, stay_prob hU,
    flipProb, mul_assoc]

/-- For two systems under a unitary collective evolution, the Dicke state with one excitation
survives with probability `(1 - 2p)^2`. -/
theorem two_spin_survival {U : Matrix (Fin 2) (Fin 2) ℂ}
    (hU : U ∈ Matrix.unitaryGroup (Fin 2) ℂ) :
    ‖dickeAmplitude 2 U 1 1‖ ^ 2 = (1 - 2 * flipProb U) ^ 2 := by
  obtain ⟨c, hc, hd⟩ : ∃ c : ℝ, c ^ 2 * 2 = 1 ∧
      ∀ s, dicke 2 1 s = if excitations s = 1 then (c : ℂ) else 0 :=
    ⟨(√((Nat.choose 2 1 : ℕ) : ℝ))⁻¹, by
      rw [inv_pow, Real.sq_sqrt (Nat.cast_nonneg _), Nat.choose_one_right]
      norm_num, fun _ => rfl⟩
  have hc' : (c : ℂ) ^ 2 * 2 = 1 := by exact_mod_cast hc
  have hset : (univ.filter fun s : Fin 2 → Fin 2 => excitations s = 1) =
      {![0, 1], ![1, 0]} := by decide
  have hsum : ∀ g : (Fin 2 → Fin 2) → ℂ,
      ∑ s, (if excitations s = 1 then g s else 0) = g ![0, 1] + g ![1, 0] := by
    intro g
    rw [← Finset.sum_filter, hset, Finset.sum_pair (by decide)]
  have hT : ∀ a b a' b', tensorPow 2 U ![a, b] ![a', b'] = U a a' * U b b' :=
    fun a b a' b' => Fin.prod_univ_two _
  have hstar : star (c : ℂ) = c := Complex.conj_ofReal c
  -- direct part plus exchange part
  have hamp : dickeAmplitude 2 U 1 1 = U 0 0 * U 1 1 + U 0 1 * U 1 0 := by
    change ∑ s, star (dicke 2 1 s) * (∑ t, tensorPow 2 U s t * dicke 2 1 t) = _
    simp only [hd, apply_ite star, star_zero, hstar, ite_mul, zero_mul, mul_ite, mul_zero,
      hsum, hT]
    linear_combination (U 0 0 * U 1 1 + U 0 1 * U 1 0) * hc'
  have hUU := Matrix.mem_unitaryGroup_iff'.mp hU
  have h1 := congrFun (congrFun hUU 0) 0
  have h2 := congrFun (congrFun hUU 0) 1
  rw [Matrix.one_apply_eq] at h1
  rw [Matrix.one_apply_ne (by decide)] at h2
  simp only [Matrix.mul_apply, Fin.sum_univ_two, Matrix.star_apply] at h1 h2
  have hdet : ‖U.det‖ ^ 2 = 1 := by
    have h := congrArg Matrix.det hUU
    rw [Matrix.det_mul, Matrix.star_eq_conjTranspose, Matrix.det_conjTranspose,
      Matrix.det_one] at h
    have h' := congrArg norm h
    rw [norm_mul, norm_star, norm_one] at h'
    rw [sq]
    exact h'
  have hp : star (U 1 0) * U 1 0 = (flipProb U : ℂ) := by
    rw [flipProb, Complex.ofReal_pow]
    exact Complex.conj_mul' _
  -- unitarity ties the exchange part to the determinant
  have key : U 0 1 * U 1 0 + (flipProb U : ℂ) * U.det = 0 := by
    rw [← hp, Matrix.det_fin_two]
    linear_combination U 1 0 * U 0 0 * h2 - U 0 1 * U 1 0 * h1
  have hA : U 0 0 * U 1 1 + U 0 1 * U 1 0 =
      U.det * ((1 - 2 * flipProb U : ℝ) : ℂ) := by
    push_cast
    linear_combination 2 * key - Matrix.det_fin_two U
  rw [hamp, hA, norm_mul, mul_pow, Complex.norm_real, Real.norm_eq_abs, sq_abs, hdet, one_mul]

end

end CollectiveTwoLevel
```

```lean
#print axioms CollectiveTwoLevel.dicke_symmetric
#print axioms CollectiveTwoLevel.dicke_normalized
#print axioms CollectiveTwoLevel.dicke_binomial
#print axioms CollectiveTwoLevel.two_spin_survival
```

```
'CollectiveTwoLevel.dicke_symmetric' depends on axioms: [propext, Classical.choice, Quot.sound]
'CollectiveTwoLevel.dicke_normalized' depends on axioms: [propext, Classical.choice, Quot.sound]
'CollectiveTwoLevel.dicke_binomial' depends on axioms: [propext, Classical.choice, Quot.sound]
'CollectiveTwoLevel.two_spin_survival' depends on axioms: [propext, Classical.choice, Quot.sound]
```

## States, evolution and amplitudes

A configuration `s : Fin N → Fin 2` gives the level of each of $N$ systems, and `excitations s` counts those in level 1. A state is a complex function of configurations. The matrix `tensorPow N U` is $U^{\otimes N}$, with entries $\prod_i U_{s_i t_i}$; rows are final levels and columns initial ones, so `U 1 0` is the amplitude for $0\to1$.

The Dicke state $D_k$, written `dicke N k`, has amplitude $1/\sqrt{\binom Nk}$ on every configuration with $k$ excitations and zero elsewhere. `dicke_normalized` gives it norm one for $k\le N$. The number `dickeAmplitude N U k l` is $\langle D_k|U^{\otimes N}|D_l\rangle$.

For unitary $U$, `dicke_binomial` states

$$|\langle D_k|U^{\otimes N}|D_0\rangle|^2=\binom Nk p^k(1-p)^{N-k}$$

for all $N$ and $k$; when $k>N$ both sides vanish. `two_spin_survival` is the opening result. `tensorPow_preserves_symmetric` holds for any matrix $U$, unitary or not.

## A spin N/2 in a sweep

The permutation-symmetric states of $N$ spins one half form a spin $N/2$. If its Hamiltonian is linear in the spin operators, as in a Landau–Zener sweep of a spin in a field, its propagator is $U^{\otimes N}$ restricted to these states. This is Majorana's reduction of a large spin to spins one half; the theorems evaluate its transitions out of $D_0$ for every $N$, and $D_1\to D_1$ for $N=2$.

The result thus covers a large spin whose Hamiltonian stays linear in the spin operators throughout the sweep. A quadratic term, such as a zero-field splitting proportional to $S_z^2$, couples the spins one half for $N\ge2$ and is not covered. The unitary is given: neither the sweep nor the Landau–Zener formula for $p$ is derived.

## Symmetry and the binomial law

Let $\psi$ be symmetric and $\sigma$ a permutation. Replacing the summed configuration $t$ by $t\circ\sigma$ gives

$$\sum_t\prod_i U_{s_{\sigma(i)}t_i}\psi(t)=\sum_t\prod_i U_{s_{\sigma(i)}t_{\sigma(i)}}\psi(t\circ\sigma)=\sum_t\prod_i U_{s_it_i}\psi(t).$$

The last step reorders the product and uses the symmetry of $\psi$. In Lean these moves are `Equiv.sum_comp` and `Equiv.prod_comp`. `dicke_symmetric` supplies the Dicke states as examples, since permuting systems preserves the excitation count.

In $D_0$ every system is in level 0. After the evolution, a configuration with $m$ excitations has amplitude $U_{10}^mU_{00}^{N-m}$ (`hT`). There are $\binom Nk$ configurations with $k$ excitations, one for each $k$-element subset of systems, so `dicke_overlap` gives

$$\langle D_k|U^{\otimes N}|D_0\rangle=\frac{\binom Nk}{\sqrt{\binom Nk}}\,U_{10}^kU_{00}^{N-k}=\sqrt{\tbinom Nk}\,U_{10}^kU_{00}^{N-k}.$$

The first column of $U$ has norm one, hence $|U_{00}|^2=1-p$ (`stay_prob`). Squaring the modulus gives the binomial law.

## Interference of the two paths

For $N=2$, the four terms between $|01\rangle$ and $|10\rangle$, each with weight $1/2$, add to

$$A=U_{00}U_{11}+U_{01}U_{10},$$

which is `hamp`. Orthogonality of the columns reads $\overline{U_{10}}U_{11}=-\overline{U_{00}}U_{01}$, so

$$p\det U=\overline{U_{10}}U_{10}(U_{00}U_{11}-U_{01}U_{10})=-(|U_{00}|^2+|U_{10}|^2)\,U_{01}U_{10}=-U_{01}U_{10}.$$

This is `key`, which `linear_combination` obtains from the two column relations. Then $A=\det U+2U_{01}U_{10}=(1-2p)\det U$, and $|\det U|=1$ gives the survival probability.

## Numbers for p = 1/4

Take

$$U=\begin{pmatrix}\sqrt3/2&-1/2\\1/2&\sqrt3/2\end{pmatrix}.$$

For $N=2$, $D_0$ goes to $D_0,D_1,D_2$ with probabilities $9/16,\,6/16,\,1/16$. For $D_1\to D_1$ the direct path contributes $3/4$ and the exchange path $-1/4$, so the amplitude is $1/2$ and the survival probability $1/4$. At $p=1/2$ the paths cancel completely.

When the Hamiltonian is linear in the spin operators, one can integrate the $2\times2$ Schrödinger equation with the same coefficients once, read off $p$, and obtain the final populations from $D_0$ for any $N$. For such a Hamiltonian, these populations can check a code that propagates the $(N+1)$-level spin directly.
